import Mathlib

/-!
# A solvable model behind the Thompson–Spaepen driving force for crystallisation

A classical coordinate moves between hard walls in the crystal and in a harmonic well of equal minimum energy in the liquid. At zero pressure its free-energy difference, liquid minus crystal, is g = (b·t/2)·ln(tm/t), where b is Boltzmann's constant, t the temperature and tm the melting temperature.

Generally, a constant heat-capacity difference ΔCp gives the driving force ΔG = sf·(tm−t) − ΔCp·[tm−t−t·ln(tm/t)], where sf is the entropy of fusion and sf·tm the heat of fusion. Raising the liquid well by an energy equal to the fraction ff of the resulting heat of fusion gives ΔCp = (1−ff)·sf.

The Thompson–Spaepen formula sets ΔCp = sf and replaces ln(tm/t) by 2x, with x = (tm−t)/(tm+t). The replacement's error, relative to the Thompson–Spaepen value, is below x²/[3(1−x²)]. These expressions and this bound are taken as given.
-/

open Real

namespace ASolvableModelBehindTheThompson

/-- The entropy difference per coordinate, minus the temperature derivative of the free-energy difference (b·t/2)·ln(tm/t), equals (b/2)·[1 − ln(tm/t)]. -/
theorem entropy_difference_per_coordinate (t tm b : ℝ) (ht : 0 < t) (htm : 0 < tm) (hb : 0 < b) :
    -deriv (fun t ↦ b * t / 2 * log (tm / t)) t = b / 2 * (1 - log (tm / t)) := by
  have hder : HasDerivAt (fun t ↦ b * t / 2 * log (tm / t)) _ t :=
    (((hasDerivAt_id' _).const_mul b).div_const 2).fun_mul (((hasDerivAt_const _ tm).fun_div (hasDerivAt_id' _) (by positivity)).log (by positivity))
  rw [hder.deriv]
  field_simp
  ring

/-- For g = (b·t/2)·ln(tm/t), the enthalpy difference per coordinate, g − t·dg/dt, equals b·t/2. -/
theorem enthalpy_difference_is_half_thermal_energy (t tm b g : ℝ) (ht : 0 < t) (htm : 0 < tm) (hb : 0 < b)
    (eg : g = b * t / 2 * log (tm / t)) :
    g - t * deriv (fun t ↦ b * t / 2 * log (tm / t)) t = b * t / 2 := by
  subst eg
  have hder : HasDerivAt (fun t ↦ b * t / 2 * log (tm / t)) _ t :=
    (((hasDerivAt_id' _).const_mul b).div_const 2).fun_mul (((hasDerivAt_const _ tm).fun_div (hasDerivAt_id' _) (by positivity)).log (by positivity))
  rw [hder.deriv]
  field_simp
  ring

/-- When the heat-capacity difference equals the entropy of fusion sf, the general expression for the driving force reduces to sf·t·ln(tm/t). -/
theorem driving_force_when_heat_capacity_difference_equals_fusion_entropy (t tm sf : ℝ) (ht : 0 < t) (htm : 0 < tm) (hsf : 0 < sf) :
    sf * (tm - t) - sf * (tm - t - t * log (tm / t)) = sf * t * log (tm / t) := by
  ring

/-- With x = (tm − t)/(tm + t), the expression x²/[3(1 − x²)] that bounds the relative error of replacing the logarithm equals (tm − t)²/(12·t·tm). -/
theorem error_bound_expressed_in_temperatures (t tm : ℝ) (ht : 0 < t) (htm : 0 < tm) (hne : 3 * (1 - ((tm - t) / (tm + t)) ^ 2) ≠ 0) :
    ((tm - t) / (tm + t)) ^ 2 / (3 * (1 - ((tm - t) / (tm + t)) ^ 2)) = (tm - t) ^ 2 / (12 * t * tm) := by
  grind

/-- When the heat-capacity difference is (1 − ff)·sf, the general expression for the driving force equals the heat of fusion sf·tm times ff·(1 − t/tm) + (1 − ff)·(t/tm)·ln(tm/t). -/
theorem driving_force_with_raised_liquid_well (t tm sf ff : ℝ) (ht : 0 < t) (htm : 0 < tm) (hsf : 0 < sf) (hff : 0 < ff) :
    sf * (tm - t) - (1 - ff) * sf * (tm - t - t * log (tm / t)) = sf * tm * (ff * (1 - t / tm) + (1 - ff) * (t / tm) * log (tm / t)) := by
  field_simp
  ring

end ASolvableModelBehindTheThompson
